import Mathlib

/-!
# Thinning of a film under a long flat strip

A long, rigid, flat strip presses on an incompressible Newtonian film on a rigid flat substrate and stays parallel to it. The film is much thinner than the strip is wide, sticks to both faces and flows only across the strip. Inertia, gravity and surface tension are neglected, and the pressure at both edges of the strip equals that of the surrounding gas.

The strip has width w, and x is the position across it, measured from the centre line. The film has viscosity mu and, under the strip, thickness g. Pressures are relative to the gas, and pb is the mean pressure over the strip's width. For thinning at constant pb and mu, t is the time since the start, ga the thickness at time zero and gt the thickness at time t.
-/

open Real

namespace ThinningOfAFilmUnderA

/-- With the closing speed V = pb·g³/(mu·w²), the pressure profile 6·mu·V·(w²/4 − x²)/g³ equals (3·pb/2)·(1 − 4x²/w²). -/
theorem pressure_profile_in_terms_of_mean_pressure (x g mu w pb : ℝ) (hg : 0 < g) (hmu : 0 < mu) (hw : 0 < w) (hpb : 0 < pb) :
    6 * mu * (pb * g ^ 3 / (mu * w ^ 2)) * (w ^ 2 / 4 - x ^ 2) / g ^ 3 = 3 * pb / 2 * (1 - 4 * x ^ 2 / w ^ 2) := by
  field_simp
  ring

/-- The thickness formula ga/√(1 + 2·pb·ga²·t/(mu·w²)) satisfies the thinning law: at every time t > 0, its time derivative is −pb·gt³/(mu·w²). -/
theorem film_thickness_satisfies_thinning_law (mu w pb t ga gt : ℝ) (hmu : 0 < mu) (hw : 0 < w) (hpb : 0 < pb) (ht : 0 < t)
    (hga : 0 < ga) (egt : gt = ga / √(1 + 2 * pb * ga ^ 2 * t / (mu * w ^ 2))) :
    deriv (fun t ↦ ga / √(1 + 2 * pb * ga ^ 2 * t / (mu * w ^ 2))) t = (-pb) * gt ^ 3 / (mu * w ^ 2) := by
  subst egt
  have hder : HasDerivAt (fun t ↦ ga / √(1 + 2 * pb * ga ^ 2 * t / (mu * w ^ 2))) _ t :=
    (hasDerivAt_const _ ga).fun_div (((((hasDerivAt_id' _).const_mul (2 * pb * ga ^ 2)).div_const (mu * w ^ 2)).const_add 1).sqrt (by positivity)) (by positivity)
  rw [hder.deriv]
  ring

end ThinningOfAFilmUnderA
